import Mathlib

/-!
# Hot LO phonons during electron cooling: decay into two phonons and lag of the occupation

Hot electrons in a crystal cool by giving energy to longitudinal optical (LO) phonons, each of which decays into two other phonons at the lattice temperature. x1 and x2 are the energies of these two products divided by k_B times the lattice temperature; a phonon of reduced energy x has the Bose occupation 1/(exp x − 1).

One LO mode exchanges quanta with the electrons in the constant time te and relaxes to the lattice in the time tp. Near the end of cooling, the Bose occupation at the electron temperature exceeds that at the lattice temperature by exp(−l·t), in units of its value at time t = 0, where l is the decay rate. In the same units, v is the excess of the mode's occupation over its lattice value. Further, sg = tp/(te + tp) and ts = te·tp/(te + tp).
-/

open Real

namespace HotLoPhononsDuringElectronCooling

/-- The product of the Bose occupations of the two decay products, divided by one plus their sum, equals the Bose occupation at the sum of the two energies. -/
theorem bose_product_div_one_add_sum_eq_bose_of_total_energy (x1 x2 : ℝ) (hx1 : 0 < x1) (hx2 : 0 < x2)
    (hne : 1 + 1 / (exp x1 - 1) + 1 / (exp x2 - 1) ≠ 0) (hne1 : exp x1 - 1 ≠ 0)
    (hne2 : exp x2 - 1 ≠ 0) (hne3 : exp (x1 + x2) - 1 ≠ 0) :
    1 / (exp x1 - 1) * (1 / (exp x2 - 1)) / (1 + 1 / (exp x1 - 1) + 1 / (exp x2 - 1)) = 1 / (exp (x1 + x2) - 1) := by
  simp only [Real.exp_add, Real.exp_sub, Real.exp_neg]
  field_simp
  ring

/-- When the electronic excess decays as exp(−l·t), the phonon excess v = sg·exp(−l·t)/(1 − l·ts) satisfies the rate equation of the mode, with exchange with the electrons in the time te and loss to the lattice in the time tp. -/
theorem lagging_phonon_excess_satisfies_rate_equation (te tp l t sg ts v : ℝ) (hte : 0 < te) (htp : 0 < tp) (hl : 0 < l) (ht : 0 < t)
    (hne : 1 - l * ts ≠ 0) (hne1 : 1 - l * (te * tp / (te + tp)) ≠ 0)
    (esg : sg = tp / (te + tp)) (ets : ts = te * tp / (te + tp))
    (ev : v = sg * exp ((-l) * t) / (1 - l * ts)) :
    deriv (fun t ↦ tp / (te + tp) * exp ((-l) * t) / (1 - l * (te * tp / (te + tp)))) t = (exp ((-l) * t) - v) / te - v / tp := by
  subst ev ets esg
  have hder : HasDerivAt (fun t ↦ tp / (te + tp) * exp ((-l) * t) / (1 - l * (te * tp / (te + tp)))) _ t :=
    (((hasDerivAt_id' _).const_mul (-l)).exp.const_mul (tp / (te + tp))).div_const (1 - l * (te * tp / (te + tp)))
  rw [hder.deriv]
  grind

/-- The ratio of phonon excess to electronic excess, sg/(1 − l·ts), has the derivative sg·ts with respect to the decay rate l at l = 0. -/
theorem deriv_phonon_to_electron_excess_ratio_at_zero_decay_rate (te tp sg ts : ℝ) (hte : 0 < te) (htp : 0 < tp) (hne : 1 - 0 * (te * tp / (te + tp)) ≠ 0)
    (esg : sg = tp / (te + tp)) (ets : ts = te * tp / (te + tp)) :
    deriv (fun l ↦ tp / (te + tp) / (1 - l * (te * tp / (te + tp)))) 0 = sg * ts := by
  subst ets esg
  have hder : HasDerivAt (fun l ↦ tp / (te + tp) / (1 - l * (te * tp / (te + tp)))) _ 0 :=
    (hasDerivAt_const _ (tp / (te + tp))).fun_div (((hasDerivAt_id' _).mul_const (te * tp / (te + tp))).const_sub 1) (by positivity)
  rw [hder.deriv]
  ring

end HotLoPhononsDuringElectronCooling
